import Mathlib

/-!
# Channel boost and optimum pass voltage in a NAND string

An inhibited NAND channel, precharged to Vz with the word lines grounded, floats as a leakage-free equipotential while the word lines rise to the pass voltage x. Per cell it has capacitance Cg to the word line and Cs to fixed potentials; the coupling ratio is g = Cg/(Cg + Cs). Extra coupling from the selected word line is neglected.

U is the programming voltage minus the precharge. A cell meant to stay erased sees the gate-to-channel voltage U − g·x for a time ta (program disturb) and x for a time tb (pass disturb). In both exposures a voltage V is assumed to shift the threshold at a rate proportional to exp(V/w), with the same prefactor and voltage scale w. The optimum pass voltage xs, where the two disturbs are equal, is taken as given: xs = (U − w·log(tb/ta))/(1 + g), with log the natural logarithm.
-/

open Real

namespace ChannelBoostAndOptimumPassVoltage

/-- At pass voltage x, the channel voltage Vz + Cg/(Cg + Cs)·x satisfies charge conservation: the charges on Cg and Cs add up to the initial charge (Cg + Cs)·Vz. -/
theorem boosted_channel_voltage_conserves_charge (x Cg Cs Vz : ℝ) (hx : 0 < x) (hCg : 0 < Cg) (hCs : 0 < Cs) (hVz : 0 < Vz) :
    Cg * (Vz + Cg / (Cg + Cs) * x - x) + Cs * (Vz + Cg / (Cg + Cs) * x) = (Cg + Cs) * Vz := by
  field_simp
  ring

/-- At the optimum pass voltage xs, the gate-to-channel voltage of the program-disturb exposure, U − g·xs, minus that of the pass-disturb exposure, xs, equals w·log(tb/ta). -/
theorem exposure_voltage_difference_at_optimum (U g w ta tb xs : ℝ) (hU : 0 < U) (hg : 0 < g) (hw : 0 < w) (hta : 0 < ta) (htb : 0 < tb)
    (exs : xs = (U - w * log (tb / ta)) / (1 + g)) :
    U - g * xs - xs = w * log (tb / ta) := by
  subst exs
  field_simp
  ring

end ChannelBoostAndOptimumPassVoltage
